import Mathlib

/-!
# Carburisation of a tungsten wire: diffusion and surface transfer

A hot tungsten wire of fixed outer radius Rw takes up carbon from a gas and forms a concentric carbide shell around an unreacted core of radius rc. Mobile carbon diffuses through the shell with constant diffusivity D and a quasi-steady profile; rho is the distance from the wire axis. Its concentration is Ci at the core, and Ce is the surface concentration in equilibrium with the gas. The gas supplies a flux density equal to the transfer velocity hs times the difference between Ce and the actual surface concentration. Jt is the inward carbon current per unit length of wire.

The time to reach a given core radius is the sum of a diffusion term proportional to g = 1 − u + u ln u and a surface term proportional to s = 1 − u, where u = (rc/Rw)².
-/

open Real

namespace CarburisationOfATungstenWireDiffusion

/-- For the logarithmic concentration profile in the shell, the inward diffusion current per unit length at radius rho equals Jt, the concentration difference Ce − Ci divided by the summed resistances of shell and surface. -/
theorem shell_diffusion_current_eq_series_resistance_current (rho rc Rw D hs Ci Ce Jt : ℝ) (hrho : 0 < rho) (hrc : 0 < rc) (hRw : 0 < Rw) (hD : 0 < D)
    (hhs : 0 < hs) (hCi : 0 < Ci) (hCe : 0 < Ce)
    (hne : log (Rw / rc) / D + 1 / (hs * Rw) ≠ 0) (hne1 : log (Rw / rc) ≠ 0)
    (eJt : Jt = 2 * π * (Ce - Ci) / (log (Rw / rc) / D + 1 / (hs * Rw))) :
    2 * π * rho * D * deriv (fun rho ↦ Ci + (Ce - 2 * π * (Ce - Ci) / (log (Rw / rc) / D + 1 / (hs * Rw)) / (2 * π * Rw * hs) - Ci) * log (rho / rc) / log (Rw / rc)) rho = Jt := by
  subst eJt
  have hder : HasDerivAt (fun rho ↦ Ci + (Ce - 2 * π * (Ce - Ci) / (log (Rw / rc) / D + 1 / (hs * Rw)) / (2 * π * Rw * hs) - Ci) * log (rho / rc) / log (Rw / rc)) _ rho :=
    (((((hasDerivAt_id' _).div_const rc).log (by positivity)).const_mul (Ce - 2 * π * (Ce - Ci) / (log (Rw / rc) / D + 1 / (hs * Rw)) / (2 * π * Rw * hs) - Ci)).div_const (log (Rw / rc))).const_add Ci
  rw [hder.deriv]
  grind

/-- The ratio g/s, written as 1 + u ln u/(1 − u), has the derivative (ln u + 1 − u)/(1 − u)² with respect to u. -/
theorem deriv_diffusion_to_surface_function_ratio (u : ℝ) (hu : 0 < u) (hne : 1 - u ≠ 0) (hne1 : (1 - u) ^ 2 ≠ 0) :
    deriv (fun u ↦ 1 + u * log u / (1 - u)) u = (log u + 1 - u) / (1 - u) ^ 2 := by
  have hder : HasDerivAt (fun u ↦ 1 + u * log u / (1 - u)) _ u :=
    (((hasDerivAt_id' _).fun_mul ((hasDerivAt_id' _).log (by positivity))).fun_div ((hasDerivAt_id' _).const_sub 1) hne).const_add 1
  rw [hder.deriv]
  field_simp
  ring

end CarburisationOfATungstenWireDiffusion
